import Mathlib

/-!
# Sensor signals and charge-state energies in latched spin readout of a double dot

Two quantum dots hold N₁ and N₂ holes, written (N₁,N₂). A charge sensor responds linearly at fixed gate voltages: y0 is its output for empty dots, and s1 and s2 are the changes in output when one hole moves from the reservoir into dot 1 or dot 2.

The energies follow the constant-interaction model, E(N₁,N₂) = U[N₁(N₁−1) + N₂(N₂−1)]/2 + Um·N₁N₂ − mu1·N₁ − μ₂·N₂. Here U is the charging energy of each dot, Um the mutual charging energy, and mu1 and μ₂ are the well depths measured from the reservoir's hole Fermi level. The offset dl is defined by μ₂ = mu1 + U − Um + dl. E02 and E12 are the energies of (0,2) and (1,2), with (0,2) in its singlet state. The singlet–triplet splitting in (1,1) is neglected.
-/

open Real

namespace SensorSignalsAndChargeStateEnergies

/-- The sensor output for (1,1) minus that for (0,2) is s1 − s2. -/
theorem interdot_output_difference (s1 s2 y0 : ℝ) :
    y0 + s1 * 1 + s2 * 1 - (y0 + s1 * 0 + s2 * 2) = s1 - s2 := by
  ring

/-- The sensor output for (1,2) minus that for (0,2) is s1. -/
theorem latched_output_difference (s1 s2 y0 : ℝ) :
    y0 + s1 * 1 + s2 * 2 - (y0 + s1 * 0 + s2 * 2) = s1 := by
  ring

/-- The energy released when the singlet passes from (1,1) to (0,2) is dl. -/
theorem singlet_transfer_energy_eq_offset (U Um mu1 dl E02 : ℝ)
    (eE02 : E02 = U * (0 * (0 - 1) + 2 * (2 - 1)) / 2 + Um * 0 * 2 - mu1 * 0 - (mu1 + U - Um + dl) * 2) :
    U * (1 * (1 - 1) + 1 * (1 - 1)) / 2 + Um * 1 * 1 - mu1 * 1 - (mu1 + U - Um + dl) * 1 - E02 = dl := by
  subst eE02
  ring

/-- The energy of (0,2) minus that of (1,2) is mu1 − 2·Um. -/
theorem energy_difference_02_12 (U Um mu1 dl E02 E12 : ℝ)
    (eE02 : E02 = U * (0 * (0 - 1) + 2 * (2 - 1)) / 2 + Um * 0 * 2 - mu1 * 0 - (mu1 + U - Um + dl) * 2)
    (eE12 : E12 = U * (1 * (1 - 1) + 2 * (2 - 1)) / 2 + Um * 1 * 2 - mu1 * 1 - (mu1 + U - Um + dl) * 2) :
    E02 - E12 = mu1 - 2 * Um := by
  subst eE12 eE02
  ring

/-- Moving one hole from dot 2 to the reservoir, from (0,2) to (0,1), changes the energy by mu1 − Um + dl. -/
theorem hole_removal_energy_from_02 (U Um mu1 dl E02 : ℝ)
    (eE02 : E02 = U * (0 * (0 - 1) + 2 * (2 - 1)) / 2 + Um * 0 * 2 - mu1 * 0 - (mu1 + U - Um + dl) * 2) :
    U * (0 * (0 - 1) + 1 * (1 - 1)) / 2 + Um * 0 * 1 - mu1 * 0 - (mu1 + U - Um + dl) * 1 - E02 = mu1 - Um + dl := by
  subst eE02
  ring

/-- Adding a hole from the reservoir to dot 2, from (0,2) to (0,3), changes the energy by U + Um − mu1 − dl. -/
theorem hole_addition_energy_to_02 (U Um mu1 dl E02 : ℝ)
    (eE02 : E02 = U * (0 * (0 - 1) + 2 * (2 - 1)) / 2 + Um * 0 * 2 - mu1 * 0 - (mu1 + U - Um + dl) * 2) :
    U * (0 * (0 - 1) + 3 * (3 - 1)) / 2 + Um * 0 * 3 - mu1 * 0 - (mu1 + U - Um + dl) * 3 - E02 = U + Um - mu1 - dl := by
  subst eE02
  ring

/-- Adding a hole from the reservoir to dot 2, from (1,2) to (1,3), changes the energy by U + 2·Um − mu1 − dl. -/
theorem hole_addition_energy_to_12 (U Um mu1 dl E12 : ℝ)
    (eE12 : E12 = U * (1 * (1 - 1) + 2 * (2 - 1)) / 2 + Um * 1 * 2 - mu1 * 1 - (mu1 + U - Um + dl) * 2) :
    U * (1 * (1 - 1) + 3 * (3 - 1)) / 2 + Um * 1 * 3 - mu1 * 1 - (mu1 + U - Um + dl) * 3 - E12 = U + 2 * Um - mu1 - dl := by
  subst eE12
  ring

/-- Moving one hole from dot 2 to dot 1, from (1,2) to (2,1), changes the energy by U − Um + dl. -/
theorem interdot_transfer_energy_12_to_21 (U Um mu1 dl E12 : ℝ)
    (eE12 : E12 = U * (1 * (1 - 1) + 2 * (2 - 1)) / 2 + Um * 1 * 2 - mu1 * 1 - (mu1 + U - Um + dl) * 2) :
    U * (2 * (2 - 1) + 1 * (1 - 1)) / 2 + Um * 2 * 1 - mu1 * 2 - (mu1 + U - Um + dl) * 1 - E12 = U - Um + dl := by
  subst eE12
  ring

/-- Moving the hole in dot 1 to dot 2, from (1,2) to (0,3), changes the energy by U − Um − dl. -/
theorem interdot_transfer_energy_12_to_03 (U Um mu1 dl E12 : ℝ)
    (eE12 : E12 = U * (1 * (1 - 1) + 2 * (2 - 1)) / 2 + Um * 1 * 2 - mu1 * 1 - (mu1 + U - Um + dl) * 2) :
    U * (0 * (0 - 1) + 3 * (3 - 1)) / 2 + Um * 0 * 3 - mu1 * 0 - (mu1 + U - Um + dl) * 3 - E12 = U - Um - dl := by
  subst eE12
  ring

end SensorSignalsAndChargeStateEnergies
